import Mathlib

/-!
# Removing electromigration back-flow with two drift stripes

Current drives atoms along a uniform passivated metal stripe, and pressure p drives a back-flow. With constant coefficients, the volume flux is vq − Mq·∂p/∂x, where x is the distance from the cathode edge, vq the drift velocity without back-flow, and Mq = D_eff·Ω/(k_B·T) (effective diffusivity D_eff, atomic volume Ω, temperature T). In steady extrusion, p rises linearly from zero at the cathode to the threshold stress pq at the anode, and the cathode edge velocity equals the flux. The critical length is Lq = Mq·pq/vq.

Two otherwise identical stripes at equal current density and temperature have lengths La (long) and Lb (short) and steady velocities va and vb. The premise is the steady law: velocity vq·(1 − Lq/L) for length L above Lq, otherwise zero. ua and ub are velocity readings with independent errors of equal size, which the estimate of vq amplifies by a factor G. q is Lb/La.
-/

open Real

namespace RemovingElectromigrationBackFlowWithTwo

/-- For the linear pressure profile pq·x/La, the volume flux equals vq·(1 − L_c/La), with the critical length L_c = Mq·pq/vq. -/
theorem steady_flux_of_linear_pressure_profile (La vq x Mq pq : ℝ) (hLa : 0 < La) (hvq : 0 < vq) (hx : 0 < x) (hMq : 0 < Mq)
    (hpq : 0 < pq) :
    vq - Mq * deriv (fun x ↦ pq * x / La) x = vq * (1 - Mq * pq / vq / La) := by
  have hder : HasDerivAt (fun x ↦ pq * x / La) _ x :=
    ((hasDerivAt_id' _).const_mul pq).div_const La
  rw [hder.deriv]
  field_simp

/-- If two stripes of different lengths both have the steady velocity vq·(1 − Lq/L), then (La·va − Lb·vb)/(La − Lb) equals the drift velocity without back-flow, vq. -/
theorem drift_velocity_from_two_stripes (La Lb Lq vq va vb : ℝ) (hLa : 0 < La) (hLb : 0 < Lb) (hLq : 0 < Lq) (hvq : 0 < vq)
    (hne : La - Lb ≠ 0) (eva : va = vq * (1 - Lq / La)) (evb : vb = vq * (1 - Lq / Lb)) :
    (La * va - Lb * vb) / (La - Lb) = vq := by
  subst evb eva
  field_simp
  ring

/-- If both stripes have the steady velocity vq·(1 − Lq/L), then La·Lb·(va − vb)/(La·va − Lb·vb) equals the critical length Lq, provided the denominator is nonzero. -/
theorem critical_length_from_two_stripes (La Lb Lq vq va vb : ℝ) (hLa : 0 < La) (hLb : 0 < Lb) (hLq : 0 < Lq) (hvq : 0 < vq)
    (hne : La * va - Lb * vb ≠ 0) (eva : va = vq * (1 - Lq / La))
    (evb : vb = vq * (1 - Lq / Lb)) :
    La * Lb * (va - vb) / (La * va - Lb * vb) = Lq := by
  subst evb eva
  grind

/-- If the long stripe moves at vq·(1 − Lq/La) and zero is inserted for the velocity of the short stripe, the two-stripe formula for the drift velocity returns vq·(La − Lq)/(La − Lb). -/
theorem drift_velocity_estimate_with_short_stripe_at_rest (La Lb Lq vq va : ℝ) (hLa : 0 < La) (hLb : 0 < Lb) (hLq : 0 < Lq) (hvq : 0 < vq)
    (hne : La - Lb ≠ 0) (eva : va = vq * (1 - Lq / La)) :
    (La * va - Lb * 0) / (La - Lb) = vq * (La - Lq) / (La - Lb) := by
  subst eva
  field_simp
  ring

/-- If the long stripe moves and zero is inserted for the velocity of the short stripe, the two-stripe formula for the critical length returns the length Lb of the short stripe. -/
theorem critical_length_estimate_with_short_stripe_at_rest (La Lb Lq vq va : ℝ) (hLa : 0 < La) (hLb : 0 < Lb) (hLq : 0 < Lq) (hvq : 0 < vq)
    (hne : La * va - Lb * 0 ≠ 0) (eva : va = vq * (1 - Lq / La)) :
    La * Lb * (va - 0) / (La * va - Lb * 0) = Lb := by
  subst eva
  grind

/-- The squared derivatives of the estimate (La·ua − Lb·ub)/(La − Lb) with respect to the two velocity readings add up to (1 + (Lb/La)²)/(1 − Lb/La)², the squared noise gain G². -/
theorem squared_noise_gain_of_drift_velocity_estimate (La Lb ua ub : ℝ) (hLa : 0 < La) (hLb : 0 < Lb) (hua : 0 < ua) (hub : 0 < ub)
    (hne : La - Lb ≠ 0) (hne1 : (1 - Lb / La) ^ 2 ≠ 0) :
    (deriv (fun ua ↦ (La * ua - Lb * ub) / (La - Lb)) ua) ^ 2 + (deriv (fun ub ↦ (La * ua - Lb * ub) / (La - Lb)) ub) ^ 2 = (1 + (Lb / La) ^ 2) / (1 - Lb / La) ^ 2 := by
  have hder1 : HasDerivAt (fun ua ↦ (La * ua - Lb * ub) / (La - Lb)) _ ua :=
    (((hasDerivAt_id' _).const_mul La).sub_const (Lb * ub)).div_const (La - Lb)
  have hder2 : HasDerivAt (fun ub ↦ (La * ua - Lb * ub) / (La - Lb)) _ ub :=
    (((hasDerivAt_id' _).const_mul Lb).const_sub (La * ua)).div_const (La - Lb)
  rw [hder1.deriv, hder2.deriv]
  field_simp

/-- For a positive length ratio q other than 1, the squared noise gain G² = (1 + q²)/(1 − q)² exceeds 1 by 2q/(1 − q)². -/
theorem squared_noise_gain_minus_one (q : ℝ) (hq : 0 < q) (hne : (1 - q) ^ 2 ≠ 0) :
    (1 + q ^ 2) / (1 - q) ^ 2 - 1 = 2 * q / (1 - q) ^ 2 := by
  grind

end RemovingElectromigrationBackFlowWithTwo
